import Mathlib

/-!
# Kondo impurity in Nagaoka's decoupling: scattering, resistivity and dephasing

An impurity spin S couples antiferromagnetically, with exchange J, to a wide, flat band with cutoff D and density of states ρ per site and spin, in zero field (ħ=k_B=1). Nagaoka's decoupling and a sharp-step approximation of the integral kernel give the thermally averaged diagonal scattering-matrix element eta = Nn/Phi, with Nn = 1−a−g·ell and Phi = √(Nn²+4a). Here g = Jρ, lam = S(S+1), a = π²g²·lam/4, and ell = ln(D/(2πT)) − ψ(½+ω/(2πT)), with temperature T, imaginary frequency iω and digamma function ψ.

With T_K the Kondo temperature, y = T/T_K. At the Fermi level, rr = (1−eta)/2 is the resistivity of independent impurities divided by its unitarity limit. The dephasing rate, taken as the total minus the coherent scattering rate, is rr(1−rr) in units of the unitarity-limit rate. These expressions are taken as given.
-/

open Real

namespace KondoImpurityInNagaokaSDecoupling

/-- For positive lam, g and ell, the denominator Phi = √((1 − a − g·ell)² + 4a) of the scattering-matrix element has derivative −g·eta with respect to ell. -/
theorem denominator_deriv_eq_neg_g_mul_eta (lam g ell a Nn Phi eta : ℝ) (hlam : 0 < lam) (hg : 0 < g) (hell : 0 < ell)
    (hne : Phi ≠ 0) (ea : a = π ^ 2 * g ^ 2 * lam / 4) (eNn : Nn = 1 - a - g * ell)
    (ePhi : Phi = √(Nn ^ 2 + 4 * a)) (eeta : eta = Nn / Phi) :
    deriv (fun ell ↦ √((1 - π ^ 2 * g ^ 2 * lam / 4 - g * ell) ^ 2 + 4 * (π ^ 2 * g ^ 2 * lam / 4))) ell = (-g) * eta := by
  subst eeta ePhi eNn ea
  have hder : HasDerivAt (fun ell ↦ √((1 - π ^ 2 * g ^ 2 * lam / 4 - g * ell) ^ 2 + 4 * (π ^ 2 * g ^ 2 * lam / 4))) _ ell :=
    (((((hasDerivAt_id' _).const_mul g).const_sub (1 - π ^ 2 * g ^ 2 * lam / 4)).fun_pow 2).add_const (4 * (π ^ 2 * g ^ 2 * lam / 4))).sqrt (by positivity)
  rw [hder.deriv]
  ring

/-- At ell = 0, the square of the denominator Phi equals (1 + a)². -/
theorem denominator_sq_at_ell_zero (lam g a : ℝ) (hlam : 0 < lam) (hg : 0 < g) (ea : a = π ^ 2 * g ^ 2 * lam / 4) :
    (√((1 - π ^ 2 * g ^ 2 * lam / 4 - g * 0) ^ 2 + 4 * (π ^ 2 * g ^ 2 * lam / 4))) ^ 2 = (1 + a) ^ 2 := by
  subst ea
  rw [Real.sq_sqrt (by positivity)]
  ring

/-- At T = T_K, that is y = 1, the Nagaoka–Suhl–Hamann expression (1 − ln y/√(ln²y + π²·lam))/2 for the resistivity in units of its unitarity limit equals 1/2. -/
theorem resistivity_half_unitarity_limit_at_kondo_temperature (lam : ℝ) (hlam : 0 < lam) (hne : √((log 1) ^ 2 + π ^ 2 * lam) ≠ 0) :
    (1 - log 1 / √((log 1) ^ 2 + π ^ 2 * lam)) / 2 = 1 / 2 := by
  norm_num

/-- If the resistivity ratio is rr = (1 − ln y/√(ln²y + π²·lam))/2, then rr(1 − rr), the dephasing rate in units of the unitarity-limit rate, equals π²·lam/(4(ln²y + π²·lam)). -/
theorem dephasing_rate_from_resistivity_ratio (lam y rr : ℝ) (hlam : 0 < lam) (hy : 0 < y) (hne : √((log y) ^ 2 + π ^ 2 * lam) ≠ 0)
    (hne1 : 4 * ((log y) ^ 2 + π ^ 2 * lam) ≠ 0)
    (err : rr = (1 - log y / √((log y) ^ 2 + π ^ 2 * lam)) / 2) :
    rr * (1 - rr) = π ^ 2 * lam / (4 * ((log y) ^ 2 + π ^ 2 * lam)) := by
  subst err
  grind

end KondoImpurityInNagaokaSDecoupling
